import Mathlib

/-!
# Vacancy pairing versus absorption at dislocations in Ge on Si

Vacancies left by an implant in a model Ge layer on Si either pair into stable divacancies or are absorbed at unsaturable dislocations; none are created. Their concentration obeys dV/dt = −2k·V² − sg·V, with V = v0 at time t = 0. Here k·V² counts pairing events per volume and time, each removing two vacancies, and sg is the first-order rate constant for absorption; k and sg are positive constants. Further, x = 2k·v0/sg is the initial ratio of pairing loss to absorption loss, u = V/v0 the remaining fraction, and tau = sg·t. The branching ratio is pairing's part of the instantaneous total loss. Averaging it over all removed vacancies gives the final paired share 1 − ln(1+x)/x, at most x/2; both facts are taken as given. Freezing the branching ratio at its initial value gives the wrong share x/(1+x).
-/

open Real

namespace VacancyPairingVersusAbsorptionAtDislocations

/-- The wrong paired share x/(1+x) minus the ceiling x/2 equals x(1−x)/(2(1+x)). -/
theorem wrong_paired_share_minus_ceiling (x : ℝ) (hx : 0 < x) :
    x / (1 + x) - x / 2 = x * (1 - x) / (2 * (1 + x)) := by
  field_simp
  ring

/-- At the concentration V = u·x·sg/(2k), that is u·v0, the branching ratio 2kV²/(2kV² + sg·V) equals xu/(1+xu). -/
theorem branching_ratio_in_terms_of_remaining_fraction (x u k sg : ℝ) (hx : 0 < x) (hu : 0 < u) (hk : 0 < k) (hsg : 0 < sg) :
    2 * k * (u * x * sg / (2 * k)) ^ 2 / (2 * k * (u * x * sg / (2 * k)) ^ 2 + sg * (u * x * sg / (2 * k))) = x * u / (1 + x * u) := by
  field_simp
  ring

/-- The concentration V(t) = v0/((1+x)·exp(sg·t) − x), with x = 2k·v0/sg, satisfies dV/dt = −2kV² − sg·V at positive times where its denominator is nonzero. -/
theorem vacancy_concentration_satisfies_rate_equation (t k sg v0 : ℝ) (ht : 0 < t) (hk : 0 < k) (hsg : 0 < sg) (hv0 : 0 < v0)
    (hne : (1 + 2 * k * v0 / sg) * exp (sg * t) - 2 * k * v0 / sg ≠ 0) :
    deriv (fun t ↦ v0 / ((1 + 2 * k * v0 / sg) * exp (sg * t) - 2 * k * v0 / sg)) t = (-2) * k * (v0 / ((1 + 2 * k * v0 / sg) * exp (sg * t) - 2 * k * v0 / sg)) ^ 2 - sg * v0 / ((1 + 2 * k * v0 / sg) * exp (sg * t) - 2 * k * v0 / sg) := by
  have hder : HasDerivAt (fun t ↦ v0 / ((1 + 2 * k * v0 / sg) * exp (sg * t) - 2 * k * v0 / sg)) _ t :=
    (hasDerivAt_const _ v0).fun_div ((((hasDerivAt_id' _).const_mul sg).exp.const_mul (1 + 2 * k * v0 / sg)).sub_const (2 * k * v0 / sg)) hne
  rw [hder.deriv]
  field_simp
  ring

/-- The remaining fraction 1/((1+x)·exp(tau) − x) equals 1 at tau = 0. -/
theorem remaining_fraction_initially_one (x : ℝ) (hx : 0 < x) (hne : (1 + x) * exp 0 - x ≠ 0) :
    1 / ((1 + x) * exp 0 - x) = 1 := by
  norm_num

/-- With y = 1 − exp(−tau), the remaining fraction 1/((1+x)·exp(tau) − x) can be written as (1−y)/(1+xy). -/
theorem remaining_fraction_in_substituted_time (x tau : ℝ) (hx : 0 < x) (htau : 0 < tau) (hne : 1 + x * (1 - exp (-tau)) ≠ 0)
    (hne1 : (1 + x) * exp tau - x ≠ 0) :
    (1 - (1 - exp (-tau))) / (1 + x * (1 - exp (-tau))) = 1 / ((1 + x) * exp tau - x) := by
  simp only [Real.exp_add, Real.exp_sub, Real.exp_neg]
  field_simp
  ring

/-- For the remaining fraction u = 1/((1+x)·exp(tau) − x), the branching ratio xu/(1+xu) equals its initial value x/(1+x) times exp(−tau). -/
theorem branching_ratio_decays_exponentially (x tau : ℝ) (hx : 0 < x) (htau : 0 < tau)
    (hne : 1 + x * (1 / ((1 + x) * exp tau - x)) ≠ 0) (hne1 : (1 + x) * exp tau - x ≠ 0) :
    x * (1 / ((1 + x) * exp tau - x)) / (1 + x * (1 / ((1 + x) * exp tau - x))) = x / (1 + x) * exp (-tau) := by
  simp only [Real.exp_add, Real.exp_sub, Real.exp_neg]
  field_simp
  ring

/-- The derivative of the branching ratio xu/(1+xu) with respect to the remaining fraction u is x/(1+xu)². -/
theorem branching_ratio_derivative_in_remaining_fraction (x u : ℝ) (hx : 0 < x) (hu : 0 < u) :
    deriv (fun u ↦ x * u / (1 + x * u)) u = x / (1 + x * u) ^ 2 := by
  have hder : HasDerivAt (fun u ↦ x * u / (1 + x * u)) _ u :=
    ((hasDerivAt_id' _).const_mul x).fun_div (((hasDerivAt_id' _).const_mul x).const_add 1) (by positivity)
  rw [hder.deriv]
  ring

/-- The wrong paired share x/(1+x) minus the correct share 1 − ln(1+x)/x equals ln(1+x)/x − 1/(1+x). -/
theorem absolute_error_of_wrong_paired_share (x : ℝ) (hx : 0 < x) :
    x / (1 + x) - (1 - log (1 + x) / x) = log (1 + x) / x - 1 / (1 + x) := by
  field_simp
  ring

/-- The derivative with respect to x of the error ln(1+x)/x − 1/(1+x) in the paired share is [x(1+2x)/(1+x)² − ln(1+x)]/x². -/
theorem derivative_of_paired_share_error (x : ℝ) (hx : 0 < x) :
    deriv (fun x ↦ log (1 + x) / x - 1 / (1 + x)) x = (x * (1 + 2 * x) / (1 + x) ^ 2 - log (1 + x)) / x ^ 2 := by
  have hder : HasDerivAt (fun x ↦ log (1 + x) / x - 1 / (1 + x)) _ x :=
    ((((hasDerivAt_id' _).const_add 1).log (by positivity)).fun_div (hasDerivAt_id' _) (by positivity)).fun_sub ((hasDerivAt_const _ 1).fun_div ((hasDerivAt_id' _).const_add 1) (by positivity))
  rw [hder.deriv]
  field_simp
  ring

end VacancyPairingVersusAbsorptionAtDislocations
